import Mathlib

/-!
# Slope of the adiabatic energy surface of an oxide trap near a metal gate

An electron trap in a gate oxide near a metal gate holds zero or one electron, without spin. The oxide distorts along a dimensionless coordinate q > 0, with q = 0 relaxed around the empty trap and q = 1 around the filled one. The distortion costs the free energy l·q². The electrons are in their ground state at each fixed q. b is the energy of the filled, relaxed trap minus that of the empty, relaxed trap, both without coupling to the metal. xq = l + b − 2·l·q is the trap level's energy, measured from the Fermi level.

The metal is either one orbital at the Fermi level, coupled to the trap by the matrix element v, or an infinitely wide, flat band, which gives the trap level a Lorentzian of half-width w at half maximum. n2q and nwq are the trap's occupations at q in these two models.
-/

open Real

namespace SlopeOfTheAdiabaticEnergySurface

/-- With a single metal orbital, the derivative of the adiabatic energy with respect to q is 2·l times the difference between q and the trap's occupation n2q. -/
theorem two_orbital_energy_slope_eq (b l v q xq n2q : ℝ) (hl : 0 < l) (hv : 0 < v) (hq : 0 < q)
    (hne : √(xq ^ 2 + 4 * v ^ 2) ≠ 0) (exq : xq = l + b - 2 * l * q)
    (en2q : n2q = (1 - xq / √(xq ^ 2 + 4 * v ^ 2)) / 2) :
    deriv (fun q ↦ l * q ^ 2 + (l + b - 2 * l * q - √((l + b - 2 * l * q) ^ 2 + 4 * v ^ 2)) / 2) q = 2 * l * (q - n2q) := by
  subst en2q exq
  have hder : HasDerivAt (fun q ↦ l * q ^ 2 + (l + b - 2 * l * q - √((l + b - 2 * l * q) ^ 2 + 4 * v ^ 2)) / 2) _ q :=
    (((hasDerivAt_id' _).fun_pow 2).const_mul l).fun_add (((((hasDerivAt_id' _).const_mul (2 * l)).const_sub (l + b)).fun_sub ((((((hasDerivAt_id' _).const_mul (2 * l)).const_sub (l + b)).fun_pow 2).add_const (4 * v ^ 2)).sqrt (by positivity))).div_const 2)
  rw [hder.deriv]
  ring

/-- With a wide, flat metal band, the derivative of the adiabatic energy (written up to a term independent of q) with respect to q is 2·l times the difference between q and the trap's occupation nwq. -/
theorem wide_band_energy_slope_eq (b l w q xq nwq : ℝ) (hl : 0 < l) (hw : 0 < w) (hq : 0 < q)
    (exq : xq = l + b - 2 * l * q) (enwq : nwq = 1 / 2 - arctan (xq / w) / π) :
    deriv (fun q ↦ l * q ^ 2 + (l + b - 2 * l * q) * (1 / 2 - arctan ((l + b - 2 * l * q) / w) / π) + w / (2 * π) * log ((l + b - 2 * l * q) ^ 2 + w ^ 2)) q = 2 * l * (q - nwq) := by
  subst enwq exq
  have hder : HasDerivAt (fun q ↦ l * q ^ 2 + (l + b - 2 * l * q) * (1 / 2 - arctan ((l + b - 2 * l * q) / w) / π) + w / (2 * π) * log ((l + b - 2 * l * q) ^ 2 + w ^ 2)) _ q :=
    ((((hasDerivAt_id' _).fun_pow 2).const_mul l).fun_add ((((hasDerivAt_id' _).const_mul (2 * l)).const_sub (l + b)).fun_mul ((((((hasDerivAt_id' _).const_mul (2 * l)).const_sub (l + b)).div_const w).arctan.div_const π).const_sub (1 / 2)))).fun_add (((((((hasDerivAt_id' _).const_mul (2 * l)).const_sub (l + b)).fun_pow 2).add_const (w ^ 2)).log (by positivity)).const_mul (w / (2 * π)))
  rw [hder.deriv]
  field_simp
  ring

end SlopeOfTheAdiabaticEnergySurface
